import Mathlib

/-!
# Gaussian density peaks in a classical crystal: order parameters, overlap and free energy

A classical crystal's density is taken as a sum of normalised Gaussians g ∝ exp(−A·u²), with u the displacement from a lattice site. The Lindemann ratio Ls is the root mean square displacement √(3/(2A)) divided by the nearest-neighbour distance. The order parameter (Fourier coefficient over mean density) at a reciprocal vector of length q is exp(−q²/(4A)). Peaks a distance r apart have overlap ∫√(g₁g₂) = exp(−A·r²/4). D is the nearest-neighbour distance, except when completing the square, where it is the separation of any two sites and x the coordinate along their line. The free energy assumes non-overlapping peaks in harmonic wells of stiffness kap, independent of A; lam is the thermal wavelength and b = 1/(k_BT). The bcc lattice has cube edge aa and reciprocal vectors (2π/aa)(m₁,m₂,m₃), with integers mⱼ of even sum and s = m₁² + m₂² + m₃².
-/

open Real

namespace GaussianDensityPeaksInAClassical

/-- With the mean square displacement ⟨u²⟩ = 3/(2A), the quantity q²⟨u²⟩/6 equals q²/(4A), the negative of the order parameter's exponent. -/
theorem order_parameter_exponent_via_mean_square_displacement (A q : ℝ) (hA : 0 < A) (hq : 0 < q) :
    q ^ 2 * (3 / (2 * A)) / 6 = q ^ 2 / (4 * A) := by
  ring

/-- The mean of the squared distances from x to two sites at 0 and D equals the squared distance from x to their midpoint plus D²/4. -/
theorem two_site_squared_distances_complete_square (D x : ℝ) (hD : 0 < D) :
    (x ^ 2 + (x - D) ^ 2) / 2 = (x - D / 2) ^ 2 + D ^ 2 / 4 := by
  ring

/-- With A = 3/(2·Ls²·D²), where D is the nearest-neighbour distance, the negative exponent A·r²/4 of the overlap of two peaks equals 3r²/(8·Ls²·D²). -/
theorem overlap_exponent_via_lindemann_ratio (r Ls D : ℝ) (hr : 0 < r) (hLs : 0 < Ls) (hD : 0 < D) :
    3 / (2 * Ls ^ 2 * D ^ 2) * r ^ 2 / 4 = 3 * r ^ 2 / (8 * Ls ^ 2 * D ^ 2) := by
  ring

/-- For non-overlapping peaks in harmonic wells, the free energy per particle in units of k_BT is (3/2)·ln(A·lam²/π) − 5/2 + 3·b·kap/(4A), apart from an additive constant. Its derivative with respect to A is (3/(2A²))·(A − b·kap/2). -/
theorem harmonic_well_free_energy_derivative (A lam kap b : ℝ) (hA : 0 < A) (hlam : 0 < lam) (hkap : 0 < kap) (hb : 0 < b) :
    deriv (fun A ↦ 3 / 2 * log (A * lam ^ 2 / π) - 5 / 2 + 3 * b * kap / (4 * A)) A = 3 / (2 * A ^ 2) * (A - b * kap / 2) := by
  have hder : HasDerivAt (fun A ↦ 3 / 2 * log (A * lam ^ 2 / π) - 5 / 2 + 3 * b * kap / (4 * A)) _ A :=
    ((((((hasDerivAt_id' _).mul_const (lam ^ 2)).div_const π).log (by positivity)).const_mul (3 / 2)).sub_const (5 / 2)).fun_add ((hasDerivAt_const _ (3 * b * kap)).fun_div ((hasDerivAt_id' _).const_mul 4) (by positivity))
  rw [hder.deriv]
  field_simp
  ring

/-- With the bcc nearest-neighbour distance D = √3·aa/2, the Gaussian parameter A = 3/(2·Ls²·D²) equals 2/(Ls²·aa²). -/
theorem bcc_gaussian_parameter_via_lindemann_ratio (Ls aa : ℝ) (hLs : 0 < Ls) (haa : 0 < aa) :
    3 / (2 * Ls ^ 2 * (√3 * aa / 2) ^ 2) = 2 / (Ls ^ 2 * aa ^ 2) := by
  grind

/-- With the bcc values q² = 4π²s/aa² and A = 2/(Ls²·aa²), the negative exponent q²/(4A) of the order parameter equals π²·Ls²·s/2. -/
theorem bcc_order_parameter_exponent_via_lindemann_ratio (Ls aa s : ℝ) (hLs : 0 < Ls) (haa : 0 < aa) (hs : 0 < s) :
    4 * π ^ 2 * s / aa ^ 2 / (4 * 2 / (Ls ^ 2 * aa ^ 2)) = π ^ 2 * Ls ^ 2 * s / 2 := by
  field_simp

end GaussianDensityPeaksInAClassical
